import Mathlib

/-!
# Stress relaxation in a confined metal line with vacancy sinks

A metal line is bonded to rigid surroundings, so its total strain is zero. Vacancies are dilute, have zero relaxation volume and diffuse along the line. Sinks remove their excess over local equilibrium with time constant τ. Small stress disturbances of wavenumber k decay at a rate r, and z = rτ obeys z² − (1 + q + y)z + qy = 0. Here y is the vacancy diffusivity times τk², and q = N0·B0·W0²/th, written q0 in the free-energy theorem. N0 is the vacancy number density of the stress-free line, B0 the bulk modulus, W0 the atomic volume and th the Boltzmann constant times temperature. Relative to the stress-free line, u atoms are missing per volume, as extra vacancies or as lost lattice sites. fm is the free energy per volume, vacancy plus elastic part, to second order.
-/

open Real

namespace StressRelaxationInAConfinedMetal

/-- The discriminant of the quadratic equation for z, (1 + q + y)² − 4qy, equals (1 + y − q)² + 4q. -/
theorem decay_quadratic_discriminant_eq (q y : ℝ) (hq : 0 < q) (hy : 0 < y) :
    (1 + q + y) ^ 2 - 4 * q * y = (1 + y - q) ^ 2 + 4 * q := by
  ring

/-- At z = y, the left side of the quadratic equation for z equals −y. -/
theorem decay_quadratic_at_y_eq_neg_y (q y : ℝ) (hq : 0 < q) (hy : 0 < y) :
    y ^ 2 - (1 + q + y) * y + q * y = -y := by
  ring

/-- If the fraction 1/(1 + q0) of the missing atoms appears as lost lattice sites and the rest as extra vacancies, the free energy per volume is B0·W0²·u²/(2(1 + q0)). -/
theorem free_energy_density_of_shared_missing_atoms (N0 B0 W0 th u q0 fm : ℝ) (hN0 : 0 < N0) (hB0 : 0 < B0) (hW0 : 0 < W0) (hth : 0 < th)
    (hu : 0 < u) (eq0 : q0 = N0 * B0 * W0 ^ 2 / th)
    (efm : fm = th / (2 * N0) * (u - u / (1 + q0)) ^ 2 + B0 * W0 ^ 2 * (u / (1 + q0)) ^ 2 / 2) :
    fm = B0 * W0 ^ 2 * u ^ 2 / (2 * (1 + q0)) := by
  subst efm eq0
  field_simp
  ring

end StressRelaxationInAConfinedMetal
